import Mathlib

/-!
# Gate-voltage dependence of random telegraph noise from an oxide trap

An oxide trap exchanges electrons with a thin transistor channel in equilibrium. Channel electrons obey Boltzmann statistics, with density n₀ at flat band neutralised by fixed donors. The oxide field is uniform, and there are no interface traps.

The trap is filled with probability occ; gg is the ratio of its empty to filled degeneracies, and u = (E_t − E_F)/kT, with trap level E_t and Fermi level E_F. The channel potential is s (zero at flat band), b = q/kT with q > 0, Kf = q·n₀/ε with oxide permittivity ε, t is the oxide thickness, z the trap depth from the channel interface, and ee the flat-band value of (E_t − E_F)/q.

The gate voltage from flat band is V = s + Kf·t·(exp(b·s) − 1). Further, dps = ds/dV, and ls = εkT/(q²n) is a length, with n = n₀·exp(b·s). The mean capture and emission times are τ_c and τ_e, with τ_c/τ_e = (1 − occ)/occ.
-/

open Real

namespace GateVoltageDependenceOfRandomTelegraph

/-- For a trap with the equilibrium filled probability 1/(1 + gg·exp u), the ratio of empty to filled probability is gg·exp u. -/
theorem trap_empty_to_filled_ratio (gg u occ : ℝ) (hgg : 0 < gg) (hu : 0 < u) (eocc : occ = 1 / (1 + gg * exp u)) :
    (1 - occ) / occ = gg * exp u := by
  subst eocc
  field_simp
  ring

/-- The derivative of the channel potential with respect to gate voltage equals ls/(ls + t). -/
theorem channel_potential_response_to_gate_voltage (s b Kf t dps ls : ℝ) (hs : 0 < s) (hb : 0 < b) (hKf : 0 < Kf) (ht : 0 < t)
    (hne : deriv (fun s ↦ s + Kf * t * (exp (b * s) - 1)) s ≠ 0)
    (edps : dps = 1 / deriv (fun s ↦ s + Kf * t * (exp (b * s) - 1)) s)
    (els : ls = 1 / (b * Kf * exp (b * s))) :
    dps = ls / (ls + t) := by
  subst els edps
  have hder : HasDerivAt (fun s ↦ s + Kf * t * (exp (b * s) - 1)) _ s :=
    (hasDerivAt_id' _).fun_add ((((hasDerivAt_id' _).const_mul b).exp.sub_const 1).const_mul (Kf * t))
  rw [hder.deriv]
  field_simp

/-- The derivative of ln(τ_c/τ_e) with respect to gate voltage is −b times the sum of the channel potential response dps and the oxide contribution (z/t)·(1 − dps). -/
theorem log_time_ratio_slope_from_potential_response (s b Kf t z ee gg dps : ℝ) (hs : 0 < s) (hb : 0 < b) (hKf : 0 < Kf) (ht : 0 < t)
    (hz : 0 < z) (hee : 0 < ee) (hgg : 0 < gg)
    (hne : deriv (fun s ↦ s + Kf * t * (exp (b * s) - 1)) s ≠ 0)
    (edps : dps = 1 / deriv (fun s ↦ s + Kf * t * (exp (b * s) - 1)) s) :
    deriv (fun s ↦ log gg + b * (ee - s - z / t * (s + Kf * t * (exp (b * s) - 1) - s))) s / deriv (fun s ↦ s + Kf * t * (exp (b * s) - 1)) s = (-b) * (dps + z / t * (1 - dps)) := by
  subst edps
  have hder1 : HasDerivAt (fun s ↦ log gg + b * (ee - s - z / t * (s + Kf * t * (exp (b * s) - 1) - s))) _ s :=
    ((((hasDerivAt_id' _).const_sub ee).fun_sub ((((hasDerivAt_id' _).fun_add ((((hasDerivAt_id' _).const_mul b).exp.sub_const 1).const_mul (Kf * t))).fun_sub (hasDerivAt_id' _)).const_mul (z / t))).const_mul b).const_add (log gg)
  have hder2 : HasDerivAt (fun s ↦ s + Kf * t * (exp (b * s) - 1)) _ s :=
    (hasDerivAt_id' _).fun_add ((((hasDerivAt_id' _).const_mul b).exp.sub_const 1).const_mul (Kf * t))
  rw [hder1.deriv, hder2.deriv]
  field_simp
  ring

/-- The derivative of ln(τ_c/τ_e) with respect to gate voltage equals −b·(z + ls)/(t + ls), where z is the trap depth and t the oxide thickness. -/
theorem log_time_ratio_slope_from_trap_depth_and_oxide_thickness (s b Kf t z ee gg ls : ℝ) (hs : 0 < s) (hb : 0 < b) (hKf : 0 < Kf) (ht : 0 < t)
    (hz : 0 < z) (hee : 0 < ee) (hgg : 0 < gg)
    (hne : deriv (fun s ↦ s + Kf * t * (exp (b * s) - 1)) s ≠ 0)
    (els : ls = 1 / (b * Kf * exp (b * s))) :
    deriv (fun s ↦ log gg + b * (ee - s - z / t * (s + Kf * t * (exp (b * s) - 1) - s))) s / deriv (fun s ↦ s + Kf * t * (exp (b * s) - 1)) s = (-b) * (z + ls) / (t + ls) := by
  subst els
  have hder1 : HasDerivAt (fun s ↦ log gg + b * (ee - s - z / t * (s + Kf * t * (exp (b * s) - 1) - s))) _ s :=
    ((((hasDerivAt_id' _).const_sub ee).fun_sub ((((hasDerivAt_id' _).fun_add ((((hasDerivAt_id' _).const_mul b).exp.sub_const 1).const_mul (Kf * t))).fun_sub (hasDerivAt_id' _)).const_mul (z / t))).const_mul b).const_add (log gg)
  have hder2 : HasDerivAt (fun s ↦ s + Kf * t * (exp (b * s) - 1)) _ s :=
    (hasDerivAt_id' _).fun_add ((((hasDerivAt_id' _).const_mul b).exp.sub_const 1).const_mul (Kf * t))
  rw [hder1.deriv, hder2.deriv]
  field_simp
  ring

end GateVoltageDependenceOfRandomTelegraph
